import Mathlib

/-!
# Site loss through double reactions in molecular layer deposition

In molecular layer deposition, pulses of diethylzinc and 1,10-decanediol alternate. Each pulse consumes all surface sites present at its start. A molecule that binds at one end uses one site and offers a new one; a molecule that binds at both ends uses two and offers none. If f is the fraction of the molecules bound in a pulse that bind at both ends, the pulse multiplies the site density by (1 − f)/(1 + f). For diethylzinc this fraction is u, for decanediol v.

The number of sites per substrate area at the start of the pulse or sequence of cycles considered is s. Where the fraction is proportional to the site density, k is the constant of proportionality, so that f = k·s. Where sites are renewed, w is the factor by which the two pulses of a cycle multiply the site density, and g is the site density added at the end of each cycle.
-/

open Real

namespace SiteLossThroughDoubleReactionsIn

/-- The fraction of the site density lost in one full cycle without renewal is 2(u + v)/((1 + u)(1 + v)). -/
theorem site_loss_fraction_per_cycle (u v : ℝ) (hu : 0 < u) (hv : 0 < v) :
    1 - (1 - u) * (1 - v) / ((1 + u) * (1 + v)) = 2 * (u + v) / ((1 + u) * (1 + v)) := by
  field_simp
  ring

/-- The derivative with respect to f of the factor by which a pulse multiplies the site density is −2/(1 + f)². -/
theorem deriv_site_factor_wrt_double_reaction_fraction (f : ℝ) (hf : 0 < f) :
    deriv (fun f ↦ (1 - f) / (1 + f)) f = (-2) / (1 + f) ^ 2 := by
  have hder : HasDerivAt (fun f ↦ (1 - f) / (1 + f)) _ f :=
    ((hasDerivAt_id' _).const_sub 1).fun_div ((hasDerivAt_id' _).const_add 1) (by positivity)
  rw [hder.deriv]
  ring

/-- When the double-reaction fraction is k·s, one pulse raises the reciprocal of the site density by 2k/(1 − k·s). -/
theorem reciprocal_site_density_increase_per_pulse (s k : ℝ) (hs : 0 < s) (hk : 0 < k) (hne : s * (1 - k * s) / (1 + k * s) ≠ 0)
    (hne1 : 1 - k * s ≠ 0) :
    1 / (s * (1 - k * s) / (1 + k * s)) - 1 / s = 2 * k / (1 - k * s) := by
  grind

/-- After three cycles with site renewal, the site density is g/(1 − w) plus w³ times the initial deviation from this value. -/
theorem site_density_after_three_cycles_with_renewal (s w g : ℝ) (hs : 0 < s) (hw : 0 < w) (hg : 0 < g) (hne : 1 - w ≠ 0) :
    w * (w * (w * s + g) + g) + g = g / (1 - w) + (s - g / (1 - w)) * w ^ 3 := by
  field_simp
  ring

end SiteLossThroughDoubleReactionsIn
